import Mathlib

/-!
# Inferring the nucleation rate in annealed amorphous silicon: sensitivity to the readings

Amorphous silicon on a crystalline seed is annealed. A planar front grows from the seed while grains nucleate randomly at a steady rate I per amorphous volume. All crystal–amorphous boundaries advance at the same speed v.

The final epitaxial fraction at distance x from the seed is f = exp(−u). Here u = (x/L)⁴ is the mean number of nucleation events that would beat the front there, and L = (3v/(πI))^(1/4) is the depth where f = 1/e. To first order, a reading of f with error σ gives L with relative error σ/(4u·exp(−u)).

The flat parts of the front advance a distance a in the annealing time tt, so v = a/tt and the inferred rate is I = 3a/(π·tt·L⁴). The factor lam is a common scale factor multiplying both measured lengths, a and L. The variables u, L, a, tt and lam are positive.
-/

open Real

namespace InferringTheNucleationRateInAnnealed

/-- The product u·exp(−u) of the mean event count and the epitaxial fraction has derivative (1 − u)·exp(−u) with respect to u. -/
theorem deriv_fraction_times_mean_count (u : ℝ) (hu : 0 < u) :
    deriv (fun u ↦ u * exp (-u)) u = (1 - u) * exp (-u) := by
  have hder : HasDerivAt (fun u ↦ u * exp (-u)) _ u :=
    (hasDerivAt_id' _).fun_mul (hasDerivAt_id' _).fun_neg.exp
  rw [hder.deriv]
  ring

/-- At fixed tt and L, the logarithmic sensitivity of the inferred nucleation rate to the front distance a is a·∂(ln I)/∂a = 1. -/
theorem rate_log_sensitivity_to_front_distance_eq_one (L a tt : ℝ) (hL : 0 < L) (ha : 0 < a) (htt : 0 < tt) :
    a * deriv (fun a ↦ log (3 * a / (π * tt * L ^ 4))) a = 1 := by
  have hder : HasDerivAt (fun a ↦ log (3 * a / (π * tt * L ^ 4))) _ a :=
    (((hasDerivAt_id' _).const_mul 3).div_const (π * tt * L ^ 4)).log (by positivity)
  rw [hder.deriv]
  field_simp

/-- At fixed a and L, the logarithmic sensitivity of the inferred nucleation rate to the annealing time tt is tt·∂(ln I)/∂tt = −1. -/
theorem rate_log_sensitivity_to_anneal_time_eq_neg_one (L a tt : ℝ) (hL : 0 < L) (ha : 0 < a) (htt : 0 < tt) :
    tt * deriv (fun tt ↦ log (3 * a / (π * tt * L ^ 4))) tt = -1 := by
  have hder : HasDerivAt (fun tt ↦ log (3 * a / (π * tt * L ^ 4))) _ tt :=
    ((hasDerivAt_const _ (3 * a)).fun_div (((hasDerivAt_id' _).const_mul π).mul_const (L ^ 4)) (by positivity)).log (by positivity)
  rw [hder.deriv]
  field_simp
  ring

/-- When both a and L are multiplied by lam, the inferred nucleation rate is I = 3·lam·a/(π·tt·(lam·L)⁴). Its logarithmic sensitivity to this common scale factor is lam·∂(ln I)/∂lam = −3. -/
theorem rate_log_sensitivity_to_length_scale_eq_neg_three (L a tt lam : ℝ) (hL : 0 < L) (ha : 0 < a) (htt : 0 < tt) (hlam : 0 < lam) :
    lam * deriv (fun lam ↦ log (3 * lam * a / (π * tt * (lam * L) ^ 4))) lam = -3 := by
  have hder : HasDerivAt (fun lam ↦ log (3 * lam * a / (π * tt * (lam * L) ^ 4))) _ lam :=
    ((((hasDerivAt_id' _).const_mul 3).mul_const a).fun_div ((((hasDerivAt_id' _).mul_const L).fun_pow 4).const_mul (π * tt)) (by positivity)).log (by positivity)
  rw [hder.deriv]
  field_simp
  ring

end InferringTheNucleationRateInAnnealed
